import Mathlib

/-!
# Monoxide pressure at an element–dioxide contact

An element M and its dioxide, both pure condensed phases with pressure-independent chemical potentials, form an ideal gaseous monoxide: M + MO₂ ⇌ 2 MO. The equilibrium pressure is taken to obey ln(p_eq/p°) = −ΔG°/(2·Rg·Ts), with standard pressure p°, gas constant Rg, temperature Ts and standard reaction Gibbs energy ΔG° (for two moles of MO); u = 1/Ts.

The coefficients k0 to k4 define a five-term model, ΔG° = k0 + k1·Ts + k2·Ts·ln(Ts) + k3·Ts² + k4/Ts. Alternatively, the standard heat capacity of reaction is a constant cs, and hs and ss are the standard reaction enthalpy and entropy at the reference temperature tr.

The standard Gibbs energies of formation of MO and MO₂ from M and O₂ are g1 and g2. With oxygen pressure p_ox and x = ln(p_ox/p°), element and dioxide coexist at x = g2/(Rg·Ts).
-/

open Real

namespace MonoxidePressureAtAnElementDioxide

/-- For the five-term model, the reaction enthalpy ΔH° = ΔG° − Ts·dΔG°/dTs equals k0 − k2·Ts − k3·Ts² + 2·k4/Ts. -/
theorem reaction_enthalpy_of_five_term_gibbs_energy (Ts k0 k1 k2 k3 k4 : ℝ) (hTs : 0 < Ts) :
    k0 + k1 * Ts + k2 * Ts * log Ts + k3 * Ts ^ 2 + k4 / Ts - Ts * deriv (fun Ts ↦ k0 + k1 * Ts + k2 * Ts * log Ts + k3 * Ts ^ 2 + k4 / Ts) Ts = k0 - k2 * Ts - k3 * Ts ^ 2 + 2 * k4 / Ts := by
  have hder : HasDerivAt (fun Ts ↦ k0 + k1 * Ts + k2 * Ts * log Ts + k3 * Ts ^ 2 + k4 / Ts) _ Ts :=
    (((((hasDerivAt_id' _).const_mul k1).const_add k0).fun_add (((hasDerivAt_id' _).const_mul k2).fun_mul ((hasDerivAt_id' _).log (by positivity)))).fun_add (((hasDerivAt_id' _).fun_pow 2).const_mul k3)).fun_add ((hasDerivAt_const _ k4).fun_div (hasDerivAt_id' _) (by positivity))
  rw [hder.deriv]
  field_simp
  ring

/-- For the five-term model, the derivative of ln(p_eq/p°) = −ΔG°·u/(2·Rg) with respect to u is −ΔH°/(2·Rg), where ΔH° = k0 − k2/u − k3/u² + 2·k4·u. -/
theorem log_pressure_slope_in_reciprocal_temperature_five_term (Rg u k0 k1 k2 k3 k4 : ℝ) (hRg : 0 < Rg) (hu : 0 < u) :
    deriv (fun u ↦ (-(k0 + k1 / u + k2 * log (1 / u) / u + k3 / u ^ 2 + k4 * u)) * u / (2 * Rg)) u = (-(k0 - k2 / u - k3 / u ^ 2 + 2 * k4 * u)) / (2 * Rg) := by
  have hder : HasDerivAt (fun u ↦ (-(k0 + k1 / u + k2 * log (1 / u) / u + k3 / u ^ 2 + k4 * u)) * u / (2 * Rg)) _ u :=
    (((((((hasDerivAt_const _ k1).fun_div (hasDerivAt_id' _) (by positivity)).const_add k0).fun_add (((((hasDerivAt_const _ 1).fun_div (hasDerivAt_id' _) (by positivity)).log (by positivity)).const_mul k2).fun_div (hasDerivAt_id' _) (by positivity))).fun_add ((hasDerivAt_const _ k3).fun_div ((hasDerivAt_id' _).fun_pow 2) (by positivity))).fun_add ((hasDerivAt_id' _).const_mul k4)).fun_neg.fun_mul (hasDerivAt_id' _)).div_const (2 * Rg)
  rw [hder.deriv]
  field_simp
  ring

/-- The expression for ln(p_eq/p°) at constant heat capacity of reaction has the derivative ΔH°/(2·Rg·Ts²) with respect to Ts, where ΔH° = hs + cs·(Ts − tr). -/
theorem log_pressure_slope_in_temperature_constant_heat_capacity (Rg Ts tr hs ss cs : ℝ) (hRg : 0 < Rg) (hTs : 0 < Ts) (htr : 0 < tr) :
    deriv (fun Ts ↦ (-hs) / (2 * Rg * Ts) + ss / (2 * Rg) + cs / (2 * Rg) * (log (Ts / tr) - 1 + tr / Ts)) Ts = (hs + cs * (Ts - tr)) / (2 * Rg * Ts ^ 2) := by
  have hder : HasDerivAt (fun Ts ↦ (-hs) / (2 * Rg * Ts) + ss / (2 * Rg) + cs / (2 * Rg) * (log (Ts / tr) - 1 + tr / Ts)) _ Ts :=
    (((hasDerivAt_const _ (-hs)).fun_div ((hasDerivAt_id' _).const_mul (2 * Rg)) (by positivity)).add_const (ss / (2 * Rg))).fun_add ((((((hasDerivAt_id' _).div_const tr).log (by positivity)).sub_const 1).fun_add ((hasDerivAt_const _ tr).fun_div (hasDerivAt_id' _) (by positivity))).const_mul (cs / (2 * Rg)))
  rw [hder.deriv]
  field_simp
  ring

/-- Written in the reciprocal temperature u, the expression for ln(p_eq/p°) at constant heat capacity of reaction has the derivative −ΔH°/(2·Rg) with respect to u, where ΔH° = hs + cs·(1/u − tr). -/
theorem log_pressure_slope_in_reciprocal_temperature_constant_heat_capacity (Rg u tr hs ss cs : ℝ) (hRg : 0 < Rg) (hu : 0 < u) (htr : 0 < tr) :
    deriv (fun u ↦ (-hs) * u / (2 * Rg) + ss / (2 * Rg) + cs / (2 * Rg) * (log (1 / (u * tr)) - 1 + tr * u)) u = (-(hs + cs * (1 / u - tr))) / (2 * Rg) := by
  have hder : HasDerivAt (fun u ↦ (-hs) * u / (2 * Rg) + ss / (2 * Rg) + cs / (2 * Rg) * (log (1 / (u * tr)) - 1 + tr * u)) _ u :=
    ((((hasDerivAt_id' _).const_mul (-hs)).div_const (2 * Rg)).add_const (ss / (2 * Rg))).fun_add ((((((hasDerivAt_const _ 1).fun_div ((hasDerivAt_id' _).mul_const tr) (by positivity)).log (by positivity)).sub_const 1).fun_add ((hasDerivAt_id' _).const_mul tr)).const_mul (cs / (2 * Rg)))
  rw [hder.deriv]
  field_simp
  ring

/-- At the coexistence value x = g2/(Rg·Ts), the expression −g1/(Rg·Ts) + x/2 for the logarithm of the monoxide pressure over the element, in units of p°, equals −(2·g1 − g2)/(2·Rg·Ts). -/
theorem log_pressure_over_element_at_coexistence (Rg Ts g1 g2 : ℝ) (hRg : 0 < Rg) (hTs : 0 < Ts) :
    (-g1) / (Rg * Ts) + g2 / (Rg * Ts) / 2 = (-(2 * g1 - g2)) / (2 * Rg * Ts) := by
  ring

/-- At the coexistence value x = g2/(Rg·Ts), the expression (g2 − g1)/(Rg·Ts) − x/2 for the logarithm of the monoxide pressure over the dioxide, in units of p°, equals −(2·g1 − g2)/(2·Rg·Ts). -/
theorem log_pressure_over_dioxide_at_coexistence (Rg Ts g1 g2 : ℝ) (hRg : 0 < Rg) (hTs : 0 < Ts) :
    (g2 - g1) / (Rg * Ts) - g2 / (Rg * Ts) / 2 = (-(2 * g1 - g2)) / (2 * Rg * Ts) := by
  ring

end MonoxidePressureAtAnElementDioxide
